import Mathlib

/-!
# Kramers doublets of an Ir⁴⁺ site: a parameter count and two derivatives for error propagation

For an odd number of electrons, a Hermitian operator commuting with time reversal is fixed, in a basis of nn Kramers pairs, by a Hermitian block (nn² real parameters) and a complex antisymmetric block (nn(nn − 1)).

A model Ir⁴⁺ site has one t₂g hole in an orthorhombic field with isotropic spin–orbit constant ζ > 0. The positive amplitudes of the orbitals yz, zx, xy in its ground doublet are a1, a2, a3. Define ssym = a1 + a2 + a3, tsym = ssym·(1/a1 + 1/a2 + 1/a3) and rsym = ssym³/(a1·a2·a3). The two excitation energies satisfy E₁ + E₂ = ζ(tsym − 3)/2 and E₁E₂ = ζ²(rsym − 2·tsym)/4. Error propagation uses the partial derivatives of tsym and rsym with respect to a1, taken at fixed a2 and a3; normalisation of the amplitudes is imposed separately.
-/

open Real

namespace KramersDoubletsOfAnIrSite

/-- The parameter counts nn² of the Hermitian block and nn(nn − 1) of the antisymmetric block add up to nn(2nn − 1). -/
theorem time_even_block_parameter_counts_sum (nn : ℝ) (hnn : 0 < nn) :
    nn ^ 2 + nn * (nn - 1) = nn * (2 * nn - 1) := by
  ring

/-- For positive orbital amplitudes, the partial derivative of tsym = (a1 + a2 + a3)(1/a1 + 1/a2 + 1/a3) with respect to a1, at fixed a2 and a3, is tsym/ssym − ssym/a1². -/
theorem deriv_amplitude_sum_times_reciprocal_sum (a1 a2 a3 ssym tsym : ℝ) (ha1 : 0 < a1) (ha2 : 0 < a2) (ha3 : 0 < a3)
    (essym : ssym = a1 + a2 + a3) (etsym : tsym = ssym * (1 / a1 + 1 / a2 + 1 / a3)) :
    deriv (fun a1 ↦ (a1 + a2 + a3) * (1 / a1 + 1 / a2 + 1 / a3)) a1 = tsym / ssym - ssym / a1 ^ 2 := by
  subst etsym essym
  have hder : HasDerivAt (fun a1 ↦ (a1 + a2 + a3) * (1 / a1 + 1 / a2 + 1 / a3)) _ a1 :=
    (((hasDerivAt_id' _).add_const a2).add_const a3).fun_mul ((((hasDerivAt_const _ 1).fun_div (hasDerivAt_id' _) (by positivity)).add_const (1 / a2)).add_const (1 / a3))
  rw [hder.deriv]
  field_simp
  ring

/-- For positive orbital amplitudes, the partial derivative of rsym = (a1 + a2 + a3)³/(a1·a2·a3) with respect to a1, at fixed a2 and a3, is rsym·(3/ssym − 1/a1). -/
theorem deriv_cubed_amplitude_sum_over_product (a1 a2 a3 ssym rsym : ℝ) (ha1 : 0 < a1) (ha2 : 0 < a2) (ha3 : 0 < a3)
    (essym : ssym = a1 + a2 + a3) (ersym : rsym = ssym ^ 3 / (a1 * a2 * a3)) :
    deriv (fun a1 ↦ (a1 + a2 + a3) ^ 3 / (a1 * a2 * a3)) a1 = rsym * (3 / ssym - 1 / a1) := by
  subst ersym essym
  have hder : HasDerivAt (fun a1 ↦ (a1 + a2 + a3) ^ 3 / (a1 * a2 * a3)) _ a1 :=
    ((((hasDerivAt_id' _).add_const a2).add_const a3).fun_pow 3).fun_div (((hasDerivAt_id' _).mul_const a2).mul_const a3) (by positivity)
  rw [hder.deriv]
  field_simp
  ring

end KramersDoubletsOfAnIrSite
